import Mathlib

/-!
# Coherent and incoherent neutron scattering: spin channels and a two-species mixture

Unpolarised neutrons scatter once from fixed nuclei with independent, unpolarised spins and real scattering lengths. A nucleus of spin s > 0 (units of ħ) and the neutron couple to total spin s + ½, with length bP and weight wp = (s+1)/(2s+1), or s − ½, with length bM and weight wm = s/(2s+1). The mean length is Am = wp·bP + wm·bM, and Bm = (bP − bM)/(2s+1). The scattering-length operator is Am + Bm·T, where T, twice the scalar product of neutron and nuclear spin, equals s in the upper channel and −(s+1) in the lower.

In a mixture, each site independently holds a species of mean length u with probability x, or one of mean length v with probability 1 − x. For two sites at r₁ and r₂, phi = Q·(r₂ − r₁), with Q the incident minus the outgoing wave vector.
-/

open Real

namespace CoherentAndIncoherentNeutronScatteringSpin

/-- In the channel of total spin s + ½, the value Am + Bm·s of the scattering-length operator equals bP. -/
theorem length_operator_value_in_upper_channel (bP bM s Am Bm : ℝ) (hs : 0 < s) (eAm : Am = ((s + 1) * bP + s * bM) / (2 * s + 1))
    (eBm : Bm = (bP - bM) / (2 * s + 1)) :
    Am + Bm * s = bP := by
  subst eBm eAm
  field_simp
  ring

/-- In the channel of total spin s − ½, the value Am − Bm·(s+1) of the scattering-length operator equals bM. -/
theorem length_operator_value_in_lower_channel (bP bM s Am Bm : ℝ) (hs : 0 < s) (eAm : Am = ((s + 1) * bP + s * bM) / (2 * s + 1))
    (eBm : Bm = (bP - bM) / (2 * s + 1)) :
    Am - Bm * (s + 1) = bM := by
  subst eBm eAm
  field_simp
  ring

/-- The weighted mean square of the two channel lengths minus the square of the mean length, which is the spin-incoherent cross-section divided by 4π, equals s(s+1)(bP − bM)²/(2s+1)². -/
theorem variance_of_length_over_spin_channels (bP bM s Am wm wp : ℝ) (hs : 0 < s) (eAm : Am = ((s + 1) * bP + s * bM) / (2 * s + 1))
    (ewm : wm = s / (2 * s + 1)) (ewp : wp = (s + 1) / (2 * s + 1)) :
    wp * bP ^ 2 + wm * bM ^ 2 - Am ^ 2 = s * (s + 1) * (bP - bM) ^ 2 / (2 * s + 1) ^ 2 := by
  subst ewp ewm eAm
  field_simp
  ring

/-- The two-site intensity formed from the mean lengths u and v, averaged over like and unlike occupations, equals the coherent term (x·u + (1−x)·v)²(2 + 2 cos phi) plus a phase-independent term x(1−x)(u − v)² for each of the two sites. -/
theorem pair_occupation_average_splits_into_coherent_and_incoherent (u v phi x : ℝ) (hx : 0 < x) :
    (x ^ 2 * u ^ 2 + (1 - x) ^ 2 * v ^ 2) * (2 + 2 * cos phi) + 2 * x * (1 - x) * (u ^ 2 + v ^ 2 + 2 * u * v * cos phi) = (x * u + (1 - x) * v) ^ 2 * (2 + 2 * cos phi) + 2 * x * (1 - x) * (u - v) ^ 2 := by
  ring

end CoherentAndIncoherentNeutronScatteringSpin
